import Mathlib

/-!
# Sensitivity of the equilibrium SiO pressure over silica in moist hydrogen

A silicon dioxide mask baked in hydrogen reacts by SiO₂(s) + H₂(g) ⇌ SiO(g) + H₂O(g). The gases are ideal, the oxide is pure, and the hydrogen pressure p is held fixed during the reaction. The incoming gas contains water at the background pressure w and no SiO. This reaction is the only source of SiO and of additional water, so at the equilibrium SiO pressure x the water pressure is w + x. The equilibrium constant k has the unit of pressure and satisfies k = x(w + x)/p, whose positive root is x = (−w + √(w² + 4kp))/2.

The theorems give logarithmic derivatives of this root, such as ∂ln x/∂ln p = (p/x)·∂x/∂p. They assume that w, k and p are positive and that x and w + 2x are nonzero.
-/

open Real

namespace SensitivityOfTheEquilibriumSioPressure

/-- At fixed k and w, the logarithmic derivative of the equilibrium SiO pressure with respect to the hydrogen pressure is (p/x)·∂x/∂p = (w + x)/(w + 2x). -/
theorem sio_pressure_log_derivative_in_hydrogen_pressure (w k p x : ℝ) (hw : 0 < w) (hk : 0 < k) (hp : 0 < p) (hne : x ≠ 0) (hne1 : w + 2 * x ≠ 0)
    (ex : x = ((-w) + √(w ^ 2 + 4 * k * p)) / 2) :
    deriv (fun p ↦ ((-w) + √(w ^ 2 + 4 * k * p)) / 2) p * p / x = (w + x) / (w + 2 * x) := by
  subst ex
  have hder : HasDerivAt (fun p ↦ ((-w) + √(w ^ 2 + 4 * k * p)) / 2) _ p :=
    (((((hasDerivAt_id' _).const_mul (4 * k)).const_add (w ^ 2)).sqrt (by positivity)).const_add (-w)).div_const 2
  rw [hder.deriv]
  grind

/-- At fixed p and w, the logarithmic derivative of the equilibrium SiO pressure with respect to the equilibrium constant is (k/x)·∂x/∂k = (w + x)/(w + 2x). -/
theorem sio_pressure_log_derivative_in_equilibrium_constant (w k p x : ℝ) (hw : 0 < w) (hk : 0 < k) (hp : 0 < p) (hne : x ≠ 0) (hne1 : w + 2 * x ≠ 0)
    (ex : x = ((-w) + √(w ^ 2 + 4 * k * p)) / 2) :
    deriv (fun k ↦ ((-w) + √(w ^ 2 + 4 * k * p)) / 2) k * k / x = (w + x) / (w + 2 * x) := by
  subst ex
  have hder : HasDerivAt (fun k ↦ ((-w) + √(w ^ 2 + 4 * k * p)) / 2) _ k :=
    ((((((hasDerivAt_id' _).const_mul 4).mul_const p).const_add (w ^ 2)).sqrt (by positivity)).const_add (-w)).div_const 2
  rw [hder.deriv]
  grind

/-- At fixed k and p, the logarithmic derivative of the equilibrium SiO pressure with respect to the background water pressure is (w/x)·∂x/∂w = −w/(w + 2x). -/
theorem sio_pressure_log_derivative_in_background_water_pressure (w k p x : ℝ) (hw : 0 < w) (hk : 0 < k) (hp : 0 < p) (hne : x ≠ 0) (hne1 : w + 2 * x ≠ 0)
    (ex : x = ((-w) + √(w ^ 2 + 4 * k * p)) / 2) :
    deriv (fun w ↦ ((-w) + √(w ^ 2 + 4 * k * p)) / 2) w * w / x = (-w) / (w + 2 * x) := by
  subst ex
  have hder : HasDerivAt (fun w ↦ ((-w) + √(w ^ 2 + 4 * k * p)) / 2) _ w :=
    ((hasDerivAt_id' _).fun_neg.fun_add ((((hasDerivAt_id' _).fun_pow 2).add_const (4 * k * p)).sqrt (by positivity))).div_const 2
  rw [hder.deriv]
  grind

/-- At fixed k, the logarithmic derivatives of the equilibrium SiO pressure with respect to the hydrogen pressure and the background water pressure add to (p·∂x/∂p + w·∂x/∂w)/x = x/(w + 2x). -/
theorem sum_of_hydrogen_and_water_log_derivatives_of_sio_pressure (w k p x : ℝ) (hw : 0 < w) (hk : 0 < k) (hp : 0 < p) (hne : x ≠ 0) (hne1 : w + 2 * x ≠ 0)
    (ex : x = ((-w) + √(w ^ 2 + 4 * k * p)) / 2) :
    (deriv (fun p ↦ ((-w) + √(w ^ 2 + 4 * k * p)) / 2) p * p + deriv (fun w ↦ ((-w) + √(w ^ 2 + 4 * k * p)) / 2) w * w) / x = x / (w + 2 * x) := by
  subst ex
  have hder1 : HasDerivAt (fun p ↦ ((-w) + √(w ^ 2 + 4 * k * p)) / 2) _ p :=
    (((((hasDerivAt_id' _).const_mul (4 * k)).const_add (w ^ 2)).sqrt (by positivity)).const_add (-w)).div_const 2
  have hder2 : HasDerivAt (fun w ↦ ((-w) + √(w ^ 2 + 4 * k * p)) / 2) _ w :=
    ((hasDerivAt_id' _).fun_neg.fun_add ((((hasDerivAt_id' _).fun_pow 2).add_const (4 * k * p)).sqrt (by positivity))).div_const 2
  rw [hder1.deriv, hder2.deriv]
  grind

end SensitivityOfTheEquilibriumSioPressure
